import Mathlib

/-!
# Fluorine consumption per silicon atom removed by F₂

Hot silicon is etched by F₂ at partial pressure P. Each departing silicon atom first becomes a surface SiF₂ group, which either desorbs as SiF₂ (rate constant a) or reacts with F₂ and leaves as SiF₄ (rate constant b, proportional to P). The fluorine count is the number of F atoms consumed per removed silicon atom. The factor w multiplies P, and g is the number of groups formed per unit time.

With th = k_BT, the rate constants are a = ν exp(−E_d/th) and b = σ₀ exp(−E_f/th) P/√(2πm th), where m is the mass of an F₂ molecule and σ₀ the reactive area per group. Hence a/b = A√th exp(−D/th), with D = E_d − E_f and A = ν√(2πm)/(σ₀P).

A fraction q of the silicon leaves the surface as SiF₂, and a fraction z of this SiF₂ is converted to SiF₄ in the gas.
-/

open Real

namespace FluorineConsumptionPerSiliconAtomRemoved

/-- When the F₂ pressure is multiplied by w at fixed a, the fluorine count changes by 2p(1 − p)(w − 1)/(p + w(1 − p)). Here p = a/(a + b) is the fraction of silicon leaving as SiF₂ before the change. -/
theorem fluorine_count_change_with_pressure (a b w : ℝ) (ha : 0 < a) (hb : 0 < b) (hw : 0 < w) :
    2 * a / (a + b) - 2 * a / (a + w * b) = 2 * (a / (a + b)) * (b / (a + b)) * (w - 1) / (a / (a + b) + w * b / (a + b)) := by
  field_simp
  ring

/-- At fixed F₂ pressure, the derivative of the fluorine count with respect to ln th is −2p(1 − p)(D/th + 1/2). Here p = r/(1 + r) is the fraction of silicon leaving as SiF₂, with r = A√th exp(−D/th). -/
theorem fluorine_count_log_temperature_derivative (th A D : ℝ) (hth : 0 < th) (hA : 0 < A) (hD : 0 < D) :
    th * deriv (fun th ↦ 4 - 2 * A * √th * exp ((-D) / th) / (1 + A * √th * exp ((-D) / th))) th = (-2) * A * √th * exp ((-D) / th) / (1 + A * √th * exp ((-D) / th)) ^ 2 * (D / th + 1 / 2) := by
  have hder : HasDerivAt (fun th ↦ 4 - 2 * A * √th * exp ((-D) / th) / (1 + A * √th * exp ((-D) / th))) _ th :=
    (((((hasDerivAt_id' _).sqrt (by positivity)).const_mul (2 * A)).fun_mul ((hasDerivAt_const _ (-D)).fun_div (hasDerivAt_id' _) (by positivity)).exp).fun_div (((((hasDerivAt_id' _).sqrt (by positivity)).const_mul A).fun_mul ((hasDerivAt_const _ (-D)).fun_div (hasDerivAt_id' _) (by positivity)).exp).const_add 1) (by positivity)).const_sub 4
  rw [hder.deriv]
  field_simp
  rw [Real.sq_sqrt (by positivity)]
  ring

/-- With g/(a + b) groups on the surface, the fluorine consumed per unit time in forming groups and in fluorinating them to SiF₄ adds up to (4 − 2a/(a + b))g. -/
theorem steady_state_fluorine_consumption_rate (a b g : ℝ) (ha : 0 < a) (hb : 0 < b) (hg : 0 < g) :
    2 * g + 2 * b * g / (a + b) = (4 - 2 * a / (a + b)) * g := by
  field_simp
  ring

/-- Counting two F atoms for each unconverted SiF₂ and four for each SiF₄ from the gas or the surface gives a fluorine count of 4 − 2q(1 − z) for the whole reactor. -/
theorem reactor_fluorine_count_with_gas_conversion (q z : ℝ) (hq : 0 < q) (hz : 0 < z) :
    2 * q * (1 - z) + 4 * q * z + 4 * (1 - q) = 4 - 2 * q * (1 - z) := by
  ring

end FluorineConsumptionPerSiliconAtomRemoved
